import Mathlib

/-!
# Photolysis profile beneath a receding resist surface

A flat resist surface is etched away at constant speed v while vacuum-ultraviolet light converts groups beneath it. Exposure and recession start together at time t = 0, with every group unreacted. The depth z is measured from the moving surface into the resist. The photon flux just inside the surface is f, constant in time, and at depth z it is f·exp(−a·z), where a is the absorption coefficient (base e), unchanged by photolysis. A group reacts with probability per unit time equal to s times the local flux, where s is the photolysis cross-section. Groups react by photolysis alone and are not replaced, and the resist neither flows nor shrinks. The dimensionless number K is s·f/(a·v). The fraction of groups still unreacted is nt at depth z and time t, and n at depth z in the steady state.
-/

open Real

namespace PhotolysisProfileBeneathARecedingResist

/-- For the unreacted fraction nt = exp(−K·exp(−a·z)·(1 − exp(−a·v·t))), the time derivative at fixed depth minus v times the depth derivative at fixed time equals −s·f·exp(−a·z)·nt. -/
theorem unreacted_fraction_satisfies_transient_balance (z t a v s f K nt : ℝ) (hz : 0 < z) (ht : 0 < t) (ha : 0 < a) (hv : 0 < v) (hs : 0 < s)
    (hf : 0 < f) (eK : K = s * f / (a * v))
    (ent : nt = exp ((-K) * exp ((-a) * z) * (1 - exp ((-a) * v * t)))) :
    deriv (fun t ↦ exp ((-(s * f / (a * v))) * exp ((-a) * z) * (1 - exp ((-a) * v * t)))) t - v * deriv (fun z ↦ exp ((-(s * f / (a * v))) * exp ((-a) * z) * (1 - exp ((-a) * v * t)))) z = (-s) * f * exp ((-a) * z) * nt := by
  subst ent eK
  have hder1 : HasDerivAt (fun t ↦ exp ((-(s * f / (a * v))) * exp ((-a) * z) * (1 - exp ((-a) * v * t)))) _ t :=
    ((((hasDerivAt_id' _).const_mul ((-a) * v)).exp.const_sub 1).const_mul ((-(s * f / (a * v))) * exp ((-a) * z))).exp
  have hder2 : HasDerivAt (fun z ↦ exp ((-(s * f / (a * v))) * exp ((-a) * z) * (1 - exp ((-a) * v * t)))) _ z :=
    ((((hasDerivAt_id' _).const_mul (-a)).exp.const_mul (-(s * f / (a * v)))).mul_const (1 - exp ((-a) * v * t))).exp
  rw [hder1.deriv, hder2.deriv]
  field_simp
  ring

/-- For the steady unreacted fraction n = exp(−K·exp(−a·z)), v times the derivative with respect to depth equals the local reaction rate per group, s·f·exp(−a·z), times n. -/
theorem steady_profile_satisfies_steady_balance (z a v s f K n : ℝ) (hz : 0 < z) (ha : 0 < a) (hv : 0 < v) (hs : 0 < s) (hf : 0 < f)
    (eK : K = s * f / (a * v)) (en : n = exp ((-K) * exp ((-a) * z))) :
    v * deriv (fun z ↦ exp ((-(s * f / (a * v))) * exp ((-a) * z))) z = s * f * exp ((-a) * z) * n := by
  subst en eK
  have hder : HasDerivAt (fun z ↦ exp ((-(s * f / (a * v))) * exp ((-a) * z))) _ z :=
    (((hasDerivAt_id' _).const_mul (-a)).exp.const_mul (-(s * f / (a * v)))).exp
  rw [hder.deriv]
  field_simp

end PhotolysisProfileBeneathARecedingResist
